import Mathlib

/-!
# Energy transfer through a jittering adiabatic piston

Two ideal gases at equal pressure are separated by a frictionless piston of mass Mm that conducts no heat through its material but jitters under elastic molecular impacts. In one impact, a molecule of gas 1, of mass mm, approaches the piston with relative speed w along the axis. The piston's velocity before the impact is vv, positive towards gas 2, and it changes by mus·w/Mm, where mus = 2·mm·Mm/(Mm + mm).

For the mean energy flow, the piston is much heavier than the molecules and its jitter is steady. The gases have temperatures ta (gas 1) and tb (gas 2) and drag coefficients ze1 and ze2 (drag force per piston velocity). kk is Boltzmann's constant, and thet is Mm times the piston's mean square velocity. Apart from the work of the mean displacement, gas 1 gives the piston the mean power ze1·(kk·ta − thet)/Mm.
-/

open Real

namespace EnergyTransferThroughAJitteringAdiabatic

/-- When the piston's velocity changes from vv to vv + mus·w/Mm, its kinetic energy changes by mus·vv·w + mus²·w²/(2·Mm). -/
theorem piston_kinetic_energy_change_per_impact (w mm Mm vv mus : ℝ) (hmm : 0 < mm) (hMm : 0 < Mm) (hvv : 0 < vv)
    (emus : mus = 2 * mm * Mm / (Mm + mm)) :
    Mm / 2 * ((vv + mus * w / Mm) ^ 2 - vv ^ 2) = mus * vv * w + mus ^ 2 * w ^ 2 / (2 * Mm) := by
  subst emus
  field_simp
  ring

/-- If thet is the average of kk·ta and kk·tb weighted by the drag coefficients ze1 and ze2, the power that gas 1 gives to the jitter is the temperature difference ta − tb times kk·ze1·ze2/(Mm·(ze1 + ze2)). -/
theorem jitter_heat_flow_proportional_to_temperature_difference (Mm ze1 ze2 ta tb kk thet : ℝ) (hMm : 0 < Mm) (hze1 : 0 < ze1) (hze2 : 0 < ze2)
    (hta : 0 < ta) (htb : 0 < tb) (hkk : 0 < kk)
    (ethet : thet = kk * (ze1 * ta + ze2 * tb) / (ze1 + ze2)) :
    ze1 * (kk * ta - thet) / Mm = kk * ze1 * ze2 / (Mm * (ze1 + ze2)) * (ta - tb) := by
  subst ethet
  field_simp
  ring

end EnergyTransferThroughAJitteringAdiabatic
